import Mathlib

/-!
# Primary current distribution on the cathode of a wedge cell

Two plane electrodes lie on half-planes that meet at an apex line at the angle b (in radians). The bath between them has uniform conductivity ks and is closed by insulating circular arcs about the apex. The current is ohmic, with density −ks ∇φ, and the solution next to each electrode is an equipotential: φ = 0 at the cathode and φ = U at the anode, so U is the ohmic voltage across the bath.

The Cartesian coordinates x and y are measured from the apex, perpendicular to the apex line. The cathode lies in the plane y = 0, where x is the distance from the apex, and y points into the bath. The theorems take as given the potential φ = U·arctan(y/x)/b, which is linear in the polar angle arctan(y/x). The quantities x, b, U and ks are positive.
-/

open Real

namespace PrimaryCurrentDistributionOnTheCathode

/-- For x > 0 and y > 0 the wedge potential satisfies x ∂φ/∂x + y ∂φ/∂y = 0, so its slope along the radial direction from the apex vanishes. -/
theorem wedge_potential_has_no_radial_slope (x y b U : ℝ) (hx : 0 < x) (hy : 0 < y) (hb : 0 < b) (hU : 0 < U) :
    x * deriv (fun x ↦ U * arctan (y / x) / b) x + y * deriv (fun y ↦ U * arctan (y / x) / b) y = 0 := by
  have hder1 : HasDerivAt (fun x ↦ U * arctan (y / x) / b) _ x :=
    (((hasDerivAt_const _ y).fun_div (hasDerivAt_id' _) (by positivity)).arctan.const_mul U).div_const b
  have hder2 : HasDerivAt (fun y ↦ U * arctan (y / x) / b) _ y :=
    (((hasDerivAt_id' _).div_const x).arctan.const_mul U).div_const b
  rw [hder1.deriv, hder2.deriv]
  field_simp
  ring

/-- The current density entering the cathode, ks ∂φ/∂y at y = 0, equals ks·U/(b·x). It is inversely proportional to the distance x from the apex. -/
theorem cathode_current_density_inverse_to_apex_distance (x b U ks : ℝ) (hx : 0 < x) (hb : 0 < b) (hU : 0 < U) (hks : 0 < ks) :
    ks * deriv (fun y ↦ U * arctan (y / x) / b) 0 = ks * U / (b * x) := by
  have hder : HasDerivAt (fun y ↦ U * arctan (y / x) / b) _ 0 :=
    (((hasDerivAt_id' _).div_const x).arctan.const_mul U).div_const b
  rw [hder.deriv]
  ring

end PrimaryCurrentDistributionOnTheCathode
